import Mathlib

/-!
# Impurity renormalisation of frequency and gap in an s-wave superconductor

A superconductor has one wide band, a constant normal density of states N₀ per site and spin, and an isotropic (s-wave) gap d. A fraction n of the sites carries nonmagnetic point scatterers of potential U, treated in the self-consistent t-matrix approximation. Here w is the Matsubara frequency in energy units, Gv = n/(πN₀) and cc = 1/(πN₀U); w, d, Gv and cc are all taken positive.

The renormalised frequency ω̃ and gap Δ̃ obey ω̃ = w + Gv·g/D and Δ̃ = d + Gv·f/D, where g = ω̃/√(ω̃² + Δ̃²), f = Δ̃/√(ω̃² + Δ̃²) and D = cc² + g² + f². A common positive factor in ω̃ = Zw and Δ̃ = Zd cancels from g and f, so the theorems write these as g = w/√(w² + d²) and f = d/√(w² + d²). They check algebraically that Z = 1 + Gv/[(1 + cc²)√(w² + d²)] satisfies both equations.
-/

open Real

namespace ImpurityRenormalisationOfFrequencyAndGap

/-- For an s-wave gap, the frequency scaled by Z = 1 + Gv/[(1 + cc²)√(w² + d²)] satisfies Zw = w + Gv·g/D, with g and D evaluated at the unrenormalised frequency w and gap d. -/
theorem s_wave_scaled_frequency_satisfies_frequency_equation (w d cc Gv : ℝ) (hw : 0 < w) (hd : 0 < d) (hcc : 0 < cc) (hGv : 0 < Gv) :
    (1 + Gv / ((1 + cc ^ 2) * √(w ^ 2 + d ^ 2))) * w = w + Gv * (w / √(w ^ 2 + d ^ 2)) / (cc ^ 2 + w ^ 2 / (w ^ 2 + d ^ 2) + d ^ 2 / (w ^ 2 + d ^ 2)) := by
  field_simp
  ring

/-- The s-wave gap scaled by the same factor Z satisfies Zd = d + Gv·f/D, with f and D evaluated at the unrenormalised frequency w and gap d. -/
theorem s_wave_scaled_gap_satisfies_gap_equation (w d cc Gv : ℝ) (hw : 0 < w) (hd : 0 < d) (hcc : 0 < cc) (hGv : 0 < Gv) :
    (1 + Gv / ((1 + cc ^ 2) * √(w ^ 2 + d ^ 2))) * d = d + Gv * (d / √(w ^ 2 + d ^ 2)) / (cc ^ 2 + w ^ 2 / (w ^ 2 + d ^ 2) + d ^ 2 / (w ^ 2 + d ^ 2)) := by
  field_simp
  ring

end ImpurityRenormalisationOfFrequencyAndGap
